import Mathlib

/-!
# Polarisation energy and barrier shift for a charged point defect

A point defect of charge q (in units of e) sits in an isotropic, linear dielectric with relative permittivity ei for clamped ions and es = ei + de for relaxed ions. In one polarisation mode of wavevector k, vk is the Coulomb factor 4πK/k², with K = e²/(4πε_vac), and fk is the Fourier transform of the normalised defect charge shape. The displaced ions carry the bound charge uu, with harmonic stiffness vk/de. Its value is umin when the ions are relaxed for q, and ux when they are relaxed for another charge qx; gam is 1/ei − 1/es.

For the barrier from state A to state B, the energy curves are parabolas with a common relaxation energy: lm in the supercell, lm + gg after adding the missing polarisation part gg. The minimum of A minus that of B is dd.
-/

open Real

namespace PolarisationEnergyAndBarrierShiftFor

/-- The derivative of the mode energy with respect to the ionic bound charge uu is zero at umin = −(1 − ei/es)·q·fk. -/
theorem mode_energy_stationary_at_relaxed_bound_charge (q vk fk ei de es umin : ℝ) (hvk : 0 < vk) (hfk : 0 < fk) (hei : 0 < ei) (hde : 0 < de)
    (hne : 2 * (ei + de - ei) ≠ 0) (ees : es = ei + de)
    (eumin : umin = (-(1 - ei / es)) * q * fk) :
    deriv (fun uu ↦ vk * (q * fk + uu) ^ 2 / (2 * ei) + vk * uu ^ 2 / (2 * (ei + de - ei))) umin + 1 = 1 := by
  subst eumin ees
  have hder : HasDerivAt (fun uu ↦ vk * (q * fk + uu) ^ 2 / (2 * ei) + vk * uu ^ 2 / (2 * (ei + de - ei))) _ ((-(1 - ei / (ei + de))) * q * fk) :=
    (((((hasDerivAt_id' _).const_add (q * fk)).fun_pow 2).const_mul vk).div_const (2 * ei)).fun_add ((((hasDerivAt_id' _).fun_pow 2).const_mul vk).div_const (2 * (ei + de - ei)))
  rw [hder.deriv]
  grind

/-- At the bound charge umin, the mode energy equals the Coulomb energy of the defect charge screened by the static permittivity, vk·fk²·q²/(2·es). -/
theorem relaxed_mode_energy_eq_static_screened_energy (q vk fk ei de es umin : ℝ) (hvk : 0 < vk) (hfk : 0 < fk) (hei : 0 < ei) (hde : 0 < de)
    (hne : 2 * (ei + de - ei) ≠ 0) (ees : es = ei + de)
    (eumin : umin = (-(1 - ei / es)) * q * fk) :
    vk * (q * fk + umin) ^ 2 / (2 * ei) + vk * umin ^ 2 / (2 * (ei + de - ei)) = vk * fk ^ 2 * q ^ 2 / (2 * es) := by
  subst eumin ees
  field_simp
  ring

/-- When the defect has charge q but the ions carry the bound charge that belongs to qx, the mode energy is vk·fk²/2 times the sum of q²/es and (q − qx)²·gam. -/
theorem mode_energy_with_ions_relaxed_for_other_charge (q qx vk fk ei de es gam ux : ℝ) (hvk : 0 < vk) (hfk : 0 < fk) (hei : 0 < ei)
    (hde : 0 < de) (hne : 2 * (ei + de - ei) ≠ 0) (ees : es = ei + de)
    (egam : gam = 1 / ei - 1 / es) (eux : ux = (-(1 - ei / es)) * qx * fk) :
    vk * (q * fk + ux) ^ 2 / (2 * ei) + vk * ux ^ 2 / (2 * (ei + de - ei)) = vk * fk ^ 2 / 2 * (q ^ 2 / es + (q - qx) ^ 2 * gam) := by
  subst eux egam ees
  field_simp
  ring

/-- With the barrier given by (dd − λ)²/(4λ), raising the relaxation energy λ from lm to lm + gg at fixed dd changes it by gg/4·(1 − dd²/(lm·(lm + gg))). -/
theorem barrier_shift_from_added_relaxation_energy (dd lm gg : ℝ) (hlm : 0 < lm) (hgg : 0 < gg) :
    (dd - lm - gg) ^ 2 / (4 * (lm + gg)) - (dd - lm) ^ 2 / (4 * lm) = gg / 4 * (1 - dd ^ 2 / (lm * (lm + gg))) := by
  field_simp
  ring

end PolarisationEnergyAndBarrierShiftFor
